import Mathlib

/-!
# Growth rate of a ripple on a plated metal surface

Metal is deposited at fixed mean current density J from an electrolyte of uniform conductivity K. The surface is y = a·cos(k·x), with small amplitude a, wavenumber k, position x along the surface, and y measured from the mean surface. The electrolyte potential is J·y/K + a·B·exp(−k·y)·cos(k·x), so B is the coefficient of the ripple mode per unit amplitude.

The current depends on position only through the overpotential, and r is the derivative of overpotential with respect to current density at J. The Wagner length is K·r. Surface tension γ lowers the equilibrium potential at a crest by U0·k²·a, where U0 = γ·V_m/(n·F), with molar volume V_m, n electrons per atom and Faraday constant F.

To first order, a grows as exp(s·t) in time t, and f1 = k·(J − K·U0·k²)/(1 + K·r·k) is the growth rate s divided by V_m/(n·F).
-/

open Real

namespace GrowthRateOfARippleOn

/-- The derivative of the electrolyte potential at the surface point y = a·cos(k·x) with respect to the amplitude a, taken at a = 0, is (J/K + B)·cos(k·x). -/
theorem deriv_surface_potential_at_zero_amplitude (x k B J K : ℝ) (hx : 0 < x) (hk : 0 < k) (hB : 0 < B) (hJ : 0 < J) (hK : 0 < K) :
    deriv (fun a ↦ J * (a * cos (k * x)) / K + a * B * exp ((-k) * (a * cos (k * x))) * cos (k * x)) 0 = (J / K + B) * cos (k * x) := by
  have hder : HasDerivAt (fun a ↦ J * (a * cos (k * x)) / K + a * B * exp ((-k) * (a * cos (k * x))) * cos (k * x)) _ 0 :=
    ((((hasDerivAt_id' _).mul_const (cos (k * x))).const_mul J).div_const K).fun_add ((((hasDerivAt_id' _).mul_const B).fun_mul (((hasDerivAt_id' _).mul_const (cos (k * x))).const_mul (-k)).exp).mul_const (cos (k * x)))
  rw [hder.deriv]
  simp
  ring

/-- At the wavenumber √(J/(K·U0)), the growth rate divided by V_m/(n·F) is zero. -/
theorem scaled_growth_rate_at_sqrt_eq_zero (J K U0 r : ℝ) (hJ : 0 < J) (hK : 0 < K) (hU0 : 0 < U0) (hr : 0 < r) :
    √(J / (K * U0)) * (J - K * U0 * (√(J / (K * U0))) ^ 2) / (1 + K * r * √(J / (K * U0))) = 0 := by
  grind

/-- The mean current density divided by the Wagner length, J/(K·r), minus the growth rate divided by V_m/(n·F), f1, equals (J + K·r·K·U0·k³)/(K·r·(1 + K·r·k)). -/
theorem current_div_wagner_length_sub_scaled_growth_rate (k J K U0 r f1 : ℝ) (hk : 0 < k) (hJ : 0 < J) (hK : 0 < K) (hU0 : 0 < U0) (hr : 0 < r)
    (ef1 : f1 = k * (J - K * U0 * k ^ 2) / (1 + K * r * k)) :
    J / (K * r) - f1 = (J + K * r * K * U0 * k ^ 3) / (K * r * (1 + K * r * k)) := by
  subst ef1
  field_simp
  ring

end GrowthRateOfARippleOn
